import Mathlib

/-!
# Finite wall thickness and the width of ferroelectric stripe domains

A ferroelectric plate without electrodes or screening charge, polar axis along its normal, is divided into stripes of equal width w with polarisation +P and −P. Across each wall the polarisation follows P·tanh(x/dw), with dw much smaller than w and the same profile at every depth. The dielectric response is linear and uniform, the two faces are decoupled, and wall energy and dw do not depend on w.

er is the vacuum permittivity times (εₑ + √(εₐε_c)), with relative permittivities εₑ outside and εₐ, ε_c across and along the polar axis. In the energy per plate area, A1 is the wall energy per wall area times the plate thickness, B1 = 7ζ(3)P²/(π³·er), K1 = πP²dw²/(3·er), b1 = 2/(π²dw), and L1 ≈ 1.985 is the constant added to the logarithm.
-/

open Real

namespace FiniteWallThicknessAndTheWidth

/-- The field-energy prefactor 8P²/(π³·er), multiplied by (π²dw/2)²/6, equals πP²dw²/(3·er), the coefficient K1 of the wall-thickness correction. -/
theorem wall_thickness_correction_coefficient (P dw er : ℝ) (hP : 0 < P) (hdw : 0 < dw) (her : 0 < er) :
    8 * P ^ 2 / (π ^ 3 * er) * (π ^ 2 * dw / 2) ^ 2 / 6 = π * P ^ 2 * dw ^ 2 / (3 * er) := by
  field_simp
  ring

/-- The energy per plate area A1/w + B1·w − (K1/w)(ln(b1·w) + L1) has the derivative B1 − (A1 − K1(ln(b1·w) + L1 − 1))/w² with respect to the stripe width w. -/
theorem deriv_plate_energy_wrt_stripe_width (w A1 B1 K1 L1 b1 : ℝ) (hw : 0 < w) (hA1 : 0 < A1) (hB1 : 0 < B1) (hK1 : 0 < K1)
    (hL1 : 0 < L1) (hb1 : 0 < b1) :
    deriv (fun w ↦ A1 / w + B1 * w - K1 / w * (log (b1 * w) + L1)) w = B1 - (A1 - K1 * (log (b1 * w) + L1 - 1)) / w ^ 2 := by
  have hder : HasDerivAt (fun w ↦ A1 / w + B1 * w - K1 / w * (log (b1 * w) + L1)) _ w :=
    (((hasDerivAt_const _ A1).fun_div (hasDerivAt_id' _) (by positivity)).fun_add ((hasDerivAt_id' _).const_mul B1)).fun_sub (((hasDerivAt_const _ K1).fun_div (hasDerivAt_id' _) (by positivity)).fun_mul ((((hasDerivAt_id' _).const_mul b1).log (by positivity)).add_const L1))
  rw [hder.deriv]
  field_simp
  ring

end FiniteWallThicknessAndTheWidth
